import Mathlib

/-!
# Neighbour overlap and the level gaps of an octahedral s-orbital cluster

A model Au₆ cluster has one real, normalised s orbital on each corner of a regular octahedron, all six equivalent. The symbol s is the overlap integral between neighbours. Their one-electron Hamiltonian matrix element is es − t, where e is the on-site energy and t > 0 is the neighbour coupling energy. Opposite corners have neither overlap nor coupling. Symmetry gives three levels, labelled by the rotation group O: A₁ at e − 4t/(1 + 4s), T₁ at e, and E at e + 2t/(1 − 2s). The lower gap, from A₁ to T₁, is therefore 4t/(1 + 4s), and the upper gap, from T₁ to E, is 2t/(1 − 2s). The theorems take these two gap expressions as given. Derivatives are with respect to s at fixed t.
-/

open Real

namespace NeighbourOverlapAndTheLevelGaps

/-- At fixed t, the derivative of the lower gap 4t/(1 + 4s) with respect to the overlap s is −16t at s = 0. -/
theorem lower_gap_slope_at_zero_overlap (t : ℝ) (ht : 0 < t) :
    deriv (fun s ↦ 4 * t / (1 + 4 * s)) 0 = (-16) * t := by
  have hder : HasDerivAt (fun s ↦ 4 * t / (1 + 4 * s)) _ 0 :=
    (hasDerivAt_const _ (4 * t)).fun_div (((hasDerivAt_id' _).const_mul 4).const_add 1) (by positivity)
  rw [hder.deriv]
  ring

/-- At fixed t, the derivative of the upper gap 2t/(1 − 2s) with respect to the overlap s is 4t at s = 0. -/
theorem upper_gap_slope_at_zero_overlap (t : ℝ) (ht : 0 < t) :
    deriv (fun s ↦ 2 * t / (1 - 2 * s)) 0 = 4 * t := by
  have hder : HasDerivAt (fun s ↦ 2 * t / (1 - 2 * s)) _ 0 :=
    (hasDerivAt_const _ (2 * t)).fun_div (((hasDerivAt_id' _).const_mul 2).const_sub 1) (by positivity)
  rw [hder.deriv]
  ring

/-- At overlap s = 1/8, the lower gap 4t/(1 + 4s) equals the upper gap 2t/(1 − 2s). -/
theorem gaps_equal_at_overlap_one_eighth (t : ℝ) (ht : 0 < t) :
    4 * t / (1 + 4 * (1 / 8)) = 2 * t / (1 - 2 * (1 / 8)) := by
  ring

end NeighbourOverlapAndTheLevelGaps
